import Mathlib

/-!
# Neutron scattering from a proton in an isotropic harmonic well

A neutron scatters from a single proton of mass M in an isotropic harmonic well of angular frequency ω₀. The centre of the well is at rest, and the proton is not coupled to others. The wavevector transfer is Q, with magnitude Q and components Qx, Qy, Qz. Then u = ħQ²/(2Mω₀), and ux, uy, uz are the same expression with Qx², Qy², Qz² in place of Q².

The neutron gives the proton the net energy nħω₀, where n is negative if the neutron gains energy. Pₙ is the weight of this line in the scattering law. The first two theorems concern a proton that starts in the ground state, the third a proton in thermal equilibrium at temperature T, with bb = ħω₀/(k_B T). The real variable s belongs to the generating function G(s) = Σₙ Pₙ exp(ns).
-/

open Real

namespace NeutronScatteringFromAProtonIn

/-- The terms of the six final states with two quanta, taken without their common factor exp(-(ux + uy + uz)), add up to (ux + uy + uz)²/2. -/
theorem two_quantum_terms_sum (ux uy uz : ℝ) (hux : 0 < ux) (huy : 0 < uy) (huz : 0 < uz) :
    ux ^ 2 / 2 + uy ^ 2 / 2 + uz ^ 2 / 2 + ux * uy + ux * uz + uy * uz = (ux + uy + uz) ^ 2 / 2 := by
  ring

/-- The weight of the three-quantum line, u³ exp(-u)/6, has the derivative u² (3 - u) exp(-u)/6 with respect to u. -/
theorem deriv_three_quantum_weight (u : ℝ) (hu : 0 < u) :
    deriv (fun u ↦ u ^ 3 * exp (-u) / 6) u = u ^ 2 * (3 - u) * exp (-u) / 6 := by
  have hder : HasDerivAt (fun u ↦ u ^ 3 * exp (-u) / 6) _ u :=
    (((hasDerivAt_id' _).fun_pow 3).fun_mul (hasDerivAt_id' _).fun_neg.exp).div_const 6
  rw [hder.deriv]
  ring

/-- The s-dependent part of ln G(s), which is u cosh(bb/2 + s)/sinh(bb/2), has the derivative u with respect to s at s = 0. -/
theorem deriv_log_generating_function_at_zero (u bb : ℝ) (hu : 0 < u) (hbb : 0 < bb) :
    deriv (fun s ↦ u / sinh (bb / 2) * cosh (bb / 2 + s)) 0 = u := by
  have hder : HasDerivAt (fun s ↦ u / sinh (bb / 2) * cosh (bb / 2 + s)) _ 0 :=
    ((hasDerivAt_id' _).const_add (bb / 2)).cosh.const_mul (u / sinh (bb / 2))
  rw [hder.deriv]
  field_simp
  ring

end NeutronScatteringFromAProtonIn
